import Mathlib

/-!
# Current dependence of level occupations in a vibrational ladder

A current passing a bond excites a harmonic vibrational mode with quantum ħω at lattice temperature T, and the bond breaks from level N. The rate from level n to n+1 is (n+1)(w·exp(−x) + S), and the rate back is (n+1)(w + S). Here x = ħω/(k_B·T), w is the relaxation rate of the first excited level at zero current, and S is the current-driven rate, proportional to the current. In the steady state, with loss through breaking neglected, no net flow passes between neighbouring levels. The occupation of each level divided by that of the level below is then (exp(−x) + y)/(1 + y), with y = S/w, and the occupation of level N divided by that of the ground level is the N-th power of this ratio. N is treated as a positive real number. For a current step, y is the central value and gf the factor in the end values y/gf and gf·y.
-/

open Real

namespace CurrentDependenceOfLevelOccupationsIn

/-- When the current-driven rate, in units of w, goes from y/gf to gf·y, the upper-to-lower occupation ratio of neighbouring levels is multiplied by 1 + (1 − exp(−x))(gf − 1/gf)/(y + exp(−x)/y + 1/gf + exp(−x)·gf). -/
theorem neighbour_occupation_ratio_change_over_current_step (x y gf : ℝ) (hx : 0 < x) (hy : 0 < y) (hgf : 0 < gf) :
    (exp (-x) + gf * y) * (1 + y / gf) / ((1 + gf * y) * (exp (-x) + y / gf)) = 1 + (1 - exp (-x)) * (gf - 1 / gf) / (y + exp (-x) / y + 1 / gf + exp (-x) * gf) := by
  field_simp
  ring

/-- The logarithmic slope, with respect to current, of the occupation of level N relative to the ground level is N(1 − exp(−x))/(y + exp(−x)/y + 1 + exp(−x)). -/
theorem current_exponent_of_top_to_ground_occupation_ratio (x y N : ℝ) (hx : 0 < x) (hy : 0 < y) (hN : 0 < N) :
    y * deriv (fun y ↦ N * log ((exp (-x) + y) / (1 + y))) y = N * (1 - exp (-x)) / (y + exp (-x) / y + 1 + exp (-x)) := by
  have hder : HasDerivAt (fun y ↦ N * log ((exp (-x) + y) / (1 + y))) _ y :=
    ((((hasDerivAt_id' _).const_add (exp (-x))).fun_div ((hasDerivAt_id' _).const_add 1) (by positivity)).log (by positivity)).const_mul N
  rw [hder.deriv]
  field_simp
  ring

end CurrentDependenceOfLevelOccupationsIn
